import Mathlib

/-!
# Crystallisation of an amorphous film during atomic layer deposition

A model In₂O₃ film grows by atomic layer deposition at fixed temperature on a laterally unbounded surface. It is fully amorphous at cycle 0, and the cycle number is treated as continuous. Crystal nuclei of zero initial size form at random on amorphous surface, at a constant rate J per area per cycle. Seen from above, each crystal spreads as a disc whose radius grows by v per cycle; where its edge meets another crystal, that part of the edge stops.

In the first theorem, n is the current cycle number. In the second, w is the running cycle number and n is a fixed reference cycle. The coefficient k stands for πJv²/3, so that exp(−kw³) is the amorphous area fraction at cycle w.
-/

open Real

namespace CrystallisationOfAnAmorphousFilmDuring

/-- The crystalline area fraction 1 − exp(−πJv²n³/3) increases with cycle number at the rate πJv²n² times the amorphous fraction exp(−πJv²n³/3). -/
theorem deriv_crystalline_fraction_eq_amorphous_fraction_mul_rate (J v n : ℝ) (hJ : 0 < J) (hv : 0 < v) (hn : 0 < n) :
    deriv (fun n ↦ 1 - exp ((-π) * J * v ^ 2 * n ^ 3 / 3)) n = exp ((-π) * J * v ^ 2 * n ^ 3 / 3) * π * J * v ^ 2 * n ^ 2 := by
  have hder : HasDerivAt (fun n ↦ 1 - exp ((-π) * J * v ^ 2 * n ^ 3 / 3)) _ n :=
    ((((hasDerivAt_id' _).fun_pow 3).const_mul ((-π) * J * v ^ 2)).div_const 3).exp.const_sub 1
  rw [hder.deriv]
  ring

/-- With n held fixed, −exp(−kw³)/(3kn²) is an antiderivative in w of the amorphous fraction exp(−kw³) weighted by w²/n². -/
theorem antiderivative_of_weighted_amorphous_fraction (n k w : ℝ) (hn : 0 < n) (hk : 0 < k) (hw : 0 < w) :
    deriv (fun w ↦ (-exp ((-k) * w ^ 3)) / (3 * k * n ^ 2)) w = w ^ 2 / n ^ 2 * exp ((-k) * w ^ 3) := by
  have hder : HasDerivAt (fun w ↦ (-exp ((-k) * w ^ 3)) / (3 * k * n ^ 2)) _ w :=
    (((hasDerivAt_id' _).fun_pow 3).const_mul (-k)).exp.fun_neg.div_const (3 * k * n ^ 2)
  rw [hder.deriv]
  field_simp
  ring

end CrystallisationOfAnAmorphousFilmDuring
